import Mathlib

/-!
# Diffusivity of a dopant–vacancy pair with exchange and reorientation

An E-centre is a dopant bound to a neighbouring vacancy, here in a rigid diamond lattice with cubic cell edge a and no applied force. The pair neither dissociates nor recombines. It moves by independent Poisson events: dopant–vacancy exchange at rate we, and reorientation of the vacancy at rate wr to each of the dopant's other three bonds.

Let X be the dopant's displacement after time t, and ρ the dopant-to-vacancy vector, with all orientations initially equally likely. For one Cartesian component m, Ct is the correlation ⟨Xₘρₘ⟩ and Mt is ⟨Xₘ²⟩, so 3·Mt is the mean square displacement. Further, lam = 2·we + 4·wr is the relaxation rate of Ct, bsq = 3a²/16 the squared bond length, dS the dopant's diffusivity, kapS the mean cosine between successive dopant jumps, and fS the correlation factor. The closed forms of these quantities are taken as given.
-/

open Real

namespace DiffusivityOfADopantVacancyPair

/-- The closed form Ct = −[a²·we/(16·lam)]·(1 − exp(−lam·t)) of the correlation between dopant displacement and dopant-to-vacancy vector satisfies dCt/dt = −lam·Ct − we·a²/16. -/
theorem displacement_vacancy_correlation_solves_relaxation_equation (a we wr t lam Ct : ℝ) (ha : 0 < a) (hwe : 0 < we) (hwr : 0 < wr) (ht : 0 < t)
    (elam : lam = 2 * we + 4 * wr)
    (eCt : Ct = (-(a ^ 2 * we / (16 * lam))) * (1 - exp ((-lam) * t))) :
    deriv (fun t ↦ (-(a ^ 2 * we / (16 * (2 * we + 4 * wr)))) * (1 - exp ((-(2 * we + 4 * wr)) * t))) t = (-lam) * Ct - we * a ^ 2 / 16 := by
  subst eCt elam
  have hder : HasDerivAt (fun t ↦ (-(a ^ 2 * we / (16 * (2 * we + 4 * wr)))) * (1 - exp ((-(2 * we + 4 * wr)) * t))) _ t :=
    (((hasDerivAt_id' _).const_mul (-(2 * we + 4 * wr))).exp.const_sub 1).const_mul (-(a ^ 2 * we / (16 * (2 * we + 4 * wr))))
  rw [hder.deriv]
  field_simp
  ring

/-- The closed form a²·we·wr·t/(4·lam) + [a²·we²/(8·lam²)]·(1 − exp(−lam·t)) of the second moment of one displacement component has the time derivative we·(2·Ct + a²/16). -/
theorem second_moment_solves_moment_equation (a we wr t lam Ct : ℝ) (ha : 0 < a) (hwe : 0 < we) (hwr : 0 < wr) (ht : 0 < t)
    (elam : lam = 2 * we + 4 * wr)
    (eCt : Ct = (-(a ^ 2 * we / (16 * lam))) * (1 - exp ((-lam) * t))) :
    deriv (fun t ↦ a ^ 2 * we * wr * t / (4 * (2 * we + 4 * wr)) + a ^ 2 * we ^ 2 / (8 * (2 * we + 4 * wr) ^ 2) * (1 - exp ((-(2 * we + 4 * wr)) * t))) t = we * (2 * Ct + a ^ 2 / 16) := by
  subst eCt elam
  have hder : HasDerivAt (fun t ↦ a ^ 2 * we * wr * t / (4 * (2 * we + 4 * wr)) + a ^ 2 * we ^ 2 / (8 * (2 * we + 4 * wr) ^ 2) * (1 - exp ((-(2 * we + 4 * wr)) * t))) _ t :=
    (((hasDerivAt_id' _).const_mul (a ^ 2 * we * wr)).div_const (4 * (2 * we + 4 * wr))).fun_add ((((hasDerivAt_id' _).const_mul (-(2 * we + 4 * wr))).exp.const_sub 1).const_mul (a ^ 2 * we ^ 2 / (8 * (2 * we + 4 * wr) ^ 2)))
  rw [hder.deriv]
  field_simp
  ring

/-- With dS = a²·we·wr/[16·(we + 2·wr)], the mean square displacement 3·Mt equals the diffusive term 6·dS·t plus (2·bsq·we²/lam²)·(1 − exp(−lam·t)). -/
theorem mean_square_displacement_in_terms_of_diffusivity (a we wr t lam Mt bsq dS : ℝ) (ha : 0 < a) (hwe : 0 < we) (hwr : 0 < wr) (ht : 0 < t)
    (elam : lam = 2 * we + 4 * wr)
    (eMt : Mt = a ^ 2 * we * wr * t / (4 * lam) + a ^ 2 * we ^ 2 / (8 * lam ^ 2) * (1 - exp ((-lam) * t)))
    (ebsq : bsq = 3 * a ^ 2 / 16) (edS : dS = a ^ 2 * we * wr / (16 * (we + 2 * wr))) :
    3 * Mt = 6 * dS * t + 2 * bsq * we ^ 2 / lam ^ 2 * (1 - exp ((-lam) * t)) := by
  subst edS ebsq eMt elam
  field_simp
  ring

/-- Without reorientation (wr = 0), the expression for the mean square displacement reduces to (bsq/2)·(1 − exp(−2·we·t)). -/
theorem mean_square_displacement_for_exchange_alone (a we t bsq : ℝ) (ha : 0 < a) (hwe : 0 < we) (ht : 0 < t)
    (hne : 4 * (2 * we + 4 * 0) ≠ 0) (hne1 : 8 * (2 * we + 4 * 0) ^ 2 ≠ 0)
    (ebsq : bsq = 3 * a ^ 2 / 16) :
    3 * (a ^ 2 * we * 0 * t / (4 * (2 * we + 4 * 0)) + a ^ 2 * we ^ 2 / (8 * (2 * we + 4 * 0) ^ 2) * (1 - exp ((-(2 * we + 4 * 0)) * t))) = bsq / 2 * (1 - exp ((-2) * we * t)) := by
  subst ebsq
  field_simp
  ring

/-- For positive rates, the reciprocal of the diffusivity is the sum of a reorientation term and an exchange term: 1/dS = (16/a²)·(1/wr + 2/we). -/
theorem inverse_diffusivity_splits_into_reorientation_and_exchange_terms (a we wr dS : ℝ) (ha : 0 < a) (hwe : 0 < we) (hwr : 0 < wr)
    (edS : dS = a ^ 2 * we * wr / (16 * (we + 2 * wr))) :
    1 / dS = 16 / a ^ 2 * (1 / wr + 2 / we) := by
  subst edS
  field_simp

/-- With the mean cosine kapS = −we/(we + 4·wr) between successive jumps, the ratio (1 + kapS)/(1 − kapS) equals the correlation factor fS = 2·wr/(we + 2·wr). -/
theorem correlation_factor_from_mean_jump_cosine (we wr fS kapS : ℝ) (hwe : 0 < we) (hwr : 0 < wr) (hne : 1 - kapS ≠ 0)
    (efS : fS = 2 * wr / (we + 2 * wr)) (ekapS : kapS = (-we) / (we + 4 * wr)) :
    (1 + kapS) / (1 - kapS) = fS := by
  subst ekapS efS
  grind

/-- The diffusivity dS equals the correlation factor fS times we·bsq/6, the value for independent steps of one bond length taken at rate we. -/
theorem diffusivity_eq_correlation_factor_times_uncorrelated_value (a we wr bsq dS fS : ℝ) (ha : 0 < a) (hwe : 0 < we) (hwr : 0 < wr)
    (ebsq : bsq = 3 * a ^ 2 / 16) (edS : dS = a ^ 2 * we * wr / (16 * (we + 2 * wr)))
    (efS : fS = 2 * wr / (we + 2 * wr)) :
    fS * we * bsq / 6 = dS := by
  subst efS edS ebsq
  field_simp
  ring

/-- At fixed a and wr, we times the derivative of the logarithm of the diffusivity with respect to we equals the correlation factor fS. -/
theorem log_sensitivity_to_exchange_rate_eq_correlation_factor (a we wr fS : ℝ) (ha : 0 < a) (hwe : 0 < we) (hwr : 0 < wr)
    (efS : fS = 2 * wr / (we + 2 * wr)) :
    we * deriv (fun we ↦ log (a ^ 2 * we * wr / (16 * (we + 2 * wr)))) we = fS := by
  subst efS
  have hder : HasDerivAt (fun we ↦ log (a ^ 2 * we * wr / (16 * (we + 2 * wr)))) _ we :=
    ((((hasDerivAt_id' _).const_mul (a ^ 2)).mul_const wr).fun_div (((hasDerivAt_id' _).add_const (2 * wr)).const_mul 16) (by positivity)).log (by positivity)
  rw [hder.deriv]
  field_simp
  ring

/-- At fixed a and we, wr times the derivative of the logarithm of the diffusivity with respect to wr equals 1 − fS. -/
theorem log_sensitivity_to_reorientation_rate_eq_one_sub_correlation_factor (a we wr fS : ℝ) (ha : 0 < a) (hwe : 0 < we) (hwr : 0 < wr)
    (efS : fS = 2 * wr / (we + 2 * wr)) :
    wr * deriv (fun wr ↦ log (a ^ 2 * we * wr / (16 * (we + 2 * wr)))) wr = 1 - fS := by
  subst efS
  have hder : HasDerivAt (fun wr ↦ log (a ^ 2 * we * wr / (16 * (we + 2 * wr)))) _ wr :=
    (((hasDerivAt_id' _).const_mul (a ^ 2 * we)).fun_div ((((hasDerivAt_id' _).const_mul 2).const_add we).const_mul 16) (by positivity)).log (by positivity)
  rw [hder.deriv]
  field_simp

end DiffusivityOfADopantVacancyPair
